import Mathlib

/-!
# Current, current density and writing rate of an electron beam with spherical aberration

A round electron beam of uniform brightness B (current per area per solid angle) exposes a pattern pixel by pixel. Its convergence semi-angle a is small, so the solid angle is πa². The source image, of diameter g, and the spherical aberration disc, of diameter ds = Cs·a³/2 (Cs is the spherical aberration coefficient), add in quadrature: the squared spot diameter is g² + ds². Other blur is neglected. The beam current is Ig = π²Ba²g²/4, and the mean current density Jg is Ig divided by the spot area π(g² + ds²)/4. When the spot diameter d is specified instead, g² = d² − ds², and Id and Jd denote the current and mean current density. Each pixel has the squared spot diameter as its area and needs N electrons of charge magnitude q, with no dead time.
-/

open Real

namespace CurrentCurrentDensityAndWritingRate

/-- The area exposed per unit time, Ig(g² + ds²)/(Nq), equals πJg/(4Nq) times the fourth power of the spot diameter. -/
theorem writing_rate_in_terms_of_current_density (B Cs a g N q Ig ds Jg : ℝ) (hB : 0 < B) (hCs : 0 < Cs) (ha : 0 < a) (hg : 0 < g)
    (hN : 0 < N) (hq : 0 < q) (eIg : Ig = π ^ 2 * B * a ^ 2 * g ^ 2 / 4)
    (eds : ds = Cs * a ^ 3 / 2) (eJg : Jg = 4 * Ig / (π * (g ^ 2 + ds ^ 2))) :
    Ig * (g ^ 2 + ds ^ 2) / (N * q) = π * Jg * (g ^ 2 + ds ^ 2) ^ 2 / (4 * N * q) := by
  subst eJg eds eIg
  field_simp

/-- For source image diameter g and semi-angle a, the mean current density in the spot is πBa²g²/(g² + Cs²a⁶/4). -/
theorem current_density_for_given_source_image (B Cs a g Ig ds Jg : ℝ) (hB : 0 < B) (hCs : 0 < Cs) (ha : 0 < a) (hg : 0 < g)
    (eIg : Ig = π ^ 2 * B * a ^ 2 * g ^ 2 / 4) (eds : ds = Cs * a ^ 3 / 2)
    (eJg : Jg = 4 * Ig / (π * (g ^ 2 + ds ^ 2))) :
    Jg = π * B * a ^ 2 * g ^ 2 / (g ^ 2 + Cs ^ 2 * a ^ 6 / 4) := by
  subst eJg eds eIg
  field_simp
  ring

/-- For a specified spot diameter d, the mean current density is πBa²(1 − ds²/d²). -/
theorem current_density_for_given_spot_diameter (B Cs d a ds Id Jd : ℝ) (hB : 0 < B) (hCs : 0 < Cs) (hd : 0 < d) (ha : 0 < a)
    (eds : ds = Cs * a ^ 3 / 2) (eId : Id = π ^ 2 * B * a ^ 2 * (d ^ 2 - ds ^ 2) / 4)
    (eJd : Jd = 4 * Id / (π * d ^ 2)) :
    Jd = π * B * a ^ 2 * (1 - ds ^ 2 / d ^ 2) := by
  subst eJd eId eds
  field_simp

/-- At fixed source image diameter g, the derivative of the logarithm of the spot diameter with respect to a, multiplied by a, is 3ds²/(g² + ds²). This is three times the aberration disc's share of the squared spot diameter. -/
theorem log_slope_of_spot_diameter_at_fixed_source_image (Cs a g ds : ℝ) (hCs : 0 < Cs) (ha : 0 < a) (hg : 0 < g) (eds : ds = Cs * a ^ 3 / 2) :
    a * deriv (fun a ↦ log (√(g ^ 2 + (Cs * a ^ 3 / 2) ^ 2))) a = 3 * ds ^ 2 / (g ^ 2 + ds ^ 2) := by
  subst eds
  have hder : HasDerivAt (fun a ↦ log (√(g ^ 2 + (Cs * a ^ 3 / 2) ^ 2))) _ a :=
    (((((((hasDerivAt_id' _).fun_pow 3).const_mul Cs).div_const 2).fun_pow 2).const_add (g ^ 2)).sqrt (by positivity)).log (by positivity)
  rw [hder.deriv]
  field_simp
  rw [Real.sq_sqrt (by positivity)]
  ring

/-- For a specified spot diameter d, the beam current as a function of the semi-angle a is (π²/4)B(a²d² − Cs²a⁸/4). -/
theorem beam_current_for_given_spot_diameter (B Cs d a ds Id : ℝ) (hB : 0 < B) (hCs : 0 < Cs) (hd : 0 < d) (ha : 0 < a)
    (eds : ds = Cs * a ^ 3 / 2) (eId : Id = π ^ 2 * B * a ^ 2 * (d ^ 2 - ds ^ 2) / 4) :
    Id = π ^ 2 / 4 * B * (a ^ 2 * d ^ 2 - Cs ^ 2 * a ^ 8 / 4) := by
  subst eId eds
  ring

end CurrentCurrentDensityAndWritingRate
